import Mathlib

/-!
# Leakage through a guard ring with a ground-lead impedance

An aggressor contact and a victim contact share a linear substrate, with a guard ring between them that intercepts every current path. p1 is the substrate resistance from aggressor to guard, p2 that from guard to victim, and pl the load resistance from victim to ground. z is the impedance of the ring's ground lead, taken here as real, that is, resistive. All four are positive.

With no other current fed into the lead, Kirchhoff's laws give the transfer, victim voltage over aggressor voltage, as H = z·pl/Dn, where Dn = p1·(p2 + pl) + z·(p1 + p2 + pl). Its approximation proportional to z is H_lin = z·pl/(p1·(p2 + pl)). Mn = p1·p2 + z·(p1 + p2) is an abbreviation that arises when H is derived from the conduction field by Green's reciprocity theorem.
-/

open Real

namespace LeakageThroughAGuardRingWith

/-- The product of the two voltage dividers z/(p1 + z) and pl/(p2 + pl) has the denominator (p1 + z)·(p2 + pl), which equals the transfer's denominator Dn minus p1·z. -/
theorem divider_product_denominator_eq_transfer_denominator_sub_term (p1 p2 pl z Dn : ℝ) (hp1 : 0 < p1) (hp2 : 0 < p2) (hpl : 0 < pl) (hz : 0 < z)
    (eDn : Dn = p1 * (p2 + pl) + z * (p1 + p2 + pl)) :
    (p1 + z) * (p2 + pl) = Dn - p1 * z := by
  subst eDn
  ring

/-- The terms pl·(p1 + z) and Mn of the reciprocity derivation add up to the transfer's denominator Dn. -/
theorem reciprocity_terms_sum_to_transfer_denominator (p1 p2 pl z Dn Mn : ℝ) (hp1 : 0 < p1) (hp2 : 0 < p2) (hpl : 0 < pl) (hz : 0 < z)
    (eDn : Dn = p1 * (p2 + pl) + z * (p1 + p2 + pl)) (eMn : Mn = p1 * p2 + z * (p1 + p2)) :
    pl * (p1 + z) + Mn = Dn := by
  subst eMn eDn
  ring

/-- The relative error H_lin/H − 1 of the proportional approximation equals z·(p1 + p2 + pl)/(p1·(p2 + pl)). This is the lead's resistance z divided by the resistance of p1 in parallel with p2 + pl. -/
theorem relative_error_of_proportional_transfer (p1 p2 pl z Dn : ℝ) (hp1 : 0 < p1) (hp2 : 0 < p2) (hpl : 0 < pl) (hz : 0 < z)
    (eDn : Dn = p1 * (p2 + pl) + z * (p1 + p2 + pl)) :
    z * pl / (p1 * (p2 + pl)) / (z * pl / Dn) - 1 = z * (p1 + p2 + pl) / (p1 * (p2 + pl)) := by
  subst eDn
  field_simp
  ring

end LeakageThroughAGuardRingWith
